import Mathlib

/-!
# Averaging a random field over a Gaussian spot: the exponent along one axis

A gauge reads a random field on a plane, such as the local thickness of a film, as an average over a Gaussian spot with standard deviation s along each axis. The field has constant mean, and its covariance at separation h is proportional to exp(−h²/(2l²)), where l is its correlation length. The covariance of two readings is an integral over pairs of points, one in each spot, and factors into one integral per axis. Along one axis, u and v are the coordinates of the two points, each measured from the centre of its own spot, d = u − v is their difference, and x is the separation of the spot centres, so that the points lie x + d apart. A = 1/(2s²) + 1/l² is twice the coefficient of d² in d²/(4s²) + (x + d)²/(2l²), the negative of the exponent left after integration over the midpoint (u + v)/2.
-/

open Real

namespace AveragingARandomFieldOverA

/-- Twice the square of the midpoint of the two coordinates plus half the square of their difference equals the sum of the squares of the coordinates. -/
theorem sum_of_squares_from_midpoint_and_difference (u v : ℝ) :
    2 * ((u + v) / 2) ^ 2 + (u - v) ^ 2 / 2 = u ^ 2 + v ^ 2 := by
  ring

/-- For positive s and l, the sum of the spot term d²/(4s²) and the covariance term (x + d)²/(2l²) equals A/2 times the square of d + x/(Al²), plus the term x²/(2(l² + 2s²)), which does not contain d. -/
theorem complete_square_in_coordinate_difference (s l x d A : ℝ) (hs : 0 < s) (hl : 0 < l) (eA : A = 1 / (2 * s ^ 2) + 1 / l ^ 2) :
    d ^ 2 / (4 * s ^ 2) + (x + d) ^ 2 / (2 * l ^ 2) = A / 2 * (d + x / (A * l ^ 2)) ^ 2 + x ^ 2 / (2 * (l ^ 2 + 2 * s ^ 2)) := by
  subst eA
  field_simp
  ring

end AveragingARandomFieldOverA
